import Mathlib

/-!
# Energy shift of a hole in an electron gas: algebra and calculus steps

A hole at its band edge in heavily doped n-type material polarises the electron gas, which lowers its energy. The model assumes zero temperature, equivalent isotropic parabolic valleys, a uniform donor background and a single plasmon energy for each wave number.

An electron has wave vector component k along the direction of a wave vector of magnitude q. The Fermi energy en is measured from the conduction-band edge, and the electron density is g·en^(3/2), with g constant.

The energy shift is an integral over plasmon wave numbers Q·sinh t, where Q is the Thomas-Fermi screening wave number, and z = cosh t. The ratio r is the hole's recoil energy at wave number Q divided by the plasmon energy at wave number zero. The positive root of r·x² + x − r = 0 is cc, so r = cc/(1 − cc²).
-/

open Real

namespace EnergyShiftOfAHoleIn

/-- When the wave vector component k of an electron changes to k + q or to k − q, its square changes by q² on average over the two cases. -/
theorem mean_change_of_squared_wave_number (k q : ℝ) (hk : 0 < k) (hq : 0 < q) :
    ((k + q) ^ 2 + (k - q) ^ 2 - 2 * k ^ 2) / 2 = q ^ 2 := by
  ring

/-- The derivative of the electron density g·en^(3/2) with respect to the Fermi energy en is 3/2 times the density divided by en. -/
theorem deriv_density_wrt_fermi_energy (en g : ℝ) (hen : 0 < en) (hg : 0 < g) :
    deriv (fun en ↦ g * (√en) ^ 3) en = 3 * g * (√en) ^ 3 / (2 * en) := by
  have hder : HasDerivAt (fun en ↦ g * (√en) ^ 3) _ en :=
    (((hasDerivAt_id' _).sqrt (by positivity)).fun_pow 3).const_mul g
  rw [hder.deriv]
  grind

/-- With r = cc/(1 − cc²), the quadratic r·z² + z − r from the denominator of the shift integral factors into r·(z − cc)·(z + 1/cc). -/
theorem recoil_denominator_factorization (z cc : ℝ) (hz : 0 < z) (hcc : 0 < cc) (hne : 1 - cc ^ 2 ≠ 0) :
    cc / (1 - cc ^ 2) * (z - cc) * (z + 1 / cc) = cc / (1 - cc ^ 2) * z ^ 2 + z - cc / (1 - cc ^ 2) := by
  field_simp
  ring

end EnergyShiftOfAHoleIn
